import Mathlib

/-!
# Contact pressure of a wavy wafer on an elastic pad

A uniform back pressure pushes a wafer against a pad. In the free state, the wafer's front surface has the height a·cos(q·x), counted positive toward the pad, with amplitude a and wavenumber q at position x along the wave. The wafer is a linear elastic thin plate of bending stiffness D. The pad responds locally and linearly, with stiffness k as pressure per compression. Contact is complete and free of shear traction, and slopes are small.

The deflection of the wafer toward the pad at x, apart from a uniform shift, is wx = −k·a·cos(q·x)/(k + D·q⁴). The amplitude of the contact pressure's variation about the back pressure is dp = a·k·D·q⁴/(k + D·q⁴). Both formulas enter as hypotheses.
-/

open Real

namespace ContactPressureOfAWavyWafer

/-- For the given wafer deflection, the pad stiffness times the sum of deflection and surface height equals dp·cos(q·x). -/
theorem pad_pressure_variation_eq_amplitude_mul_cos (x q a k D dp wx : ℝ) (hx : 0 < x) (hq : 0 < q) (ha : 0 < a) (hk : 0 < k) (hD : 0 < D)
    (edp : dp = a * k * D * q ^ 4 / (k + D * q ^ 4))
    (ewx : wx = (-k) * a * cos (q * x) / (k + D * q ^ 4)) :
    k * (wx + a * cos (q * x)) = dp * cos (q * x) := by
  subst ewx edp
  field_simp
  ring

/-- The ratio of height amplitude to pressure amplitude is the sum of the pad compliance 1/k and the wafer's bending compliance 1/(D·q⁴), as for springs in series. -/
theorem height_per_pressure_amplitude_eq_sum_of_compliances (q a k D dp : ℝ) (hq : 0 < q) (ha : 0 < a) (hk : 0 < k) (hD : 0 < D)
    (edp : dp = a * k * D * q ^ 4 / (k + D * q ^ 4)) :
    a / dp = 1 / k + 1 / (D * q ^ 4) := by
  subst edp
  field_simp
  ring

end ContactPressureOfAWavyWafer
